import Mathlib

/-!
# Defocus phase and intensity of a three-beam grating image

A line grating is imaged with on-axis, coherent, TE-polarised light of vacuum wavelength L into a lossless medium of refractive index m. Only orders 0 and ±1 pass the lens; the first orders make the angle th with the axis. At best focus the amplitudes are real and positive: a₀ for order 0, rr·a₀ for each first order.

P is the pitch in the image, x the position across the lines from a main stripe's centre, and z the axial distance from best focus. The phase between zero and first orders is ph = (2πm/L)·z·(1 − cos th).

Two expressions are taken as premises: Dsym = L/(2m(1 − cos th)), the total depth of focus for path errors up to L/4 on either side, and Isym = 1 + 4·rr·cos(ph)·cos(2πx/P) + 4·rr²·cos²(2πx/P), the intensity divided by a₀². A threshold resist at nominal dose is exposed where Isym > 1.
-/

open Real

namespace DefocusPhaseAndIntensityOfA

/-- For positive defocus z, the phase (2πm/L)·z·(1 − cos th) between the zero order and the first orders equals πz/Dsym, where Dsym is the quarter-wave total depth of focus. -/
theorem defocus_phase_eq_pi_mul_defocus_div_depth_of_focus (z L m th Dsym : ℝ) (hz : 0 < z) (hL : 0 < L) (hm : 0 < m) (hth : 0 < th)
    (hne : 2 * m * (1 - cos th) ≠ 0) (hne1 : Dsym ≠ 0)
    (eDsym : Dsym = L / (2 * m * (1 - cos th))) :
    2 * π * m / L * z * (1 - cos th) = π * z / Dsym := by
  subst eDsym
  field_simp

/-- For positive x and ph, the normalised intensity minus the nominal-dose threshold, Isym − 1, factors as 4·rr·cos(2πx/P)·(cos(ph) + rr·cos(2πx/P)). -/
theorem intensity_minus_threshold_factorization (x P rr ph Isym : ℝ) (hx : 0 < x) (hP : 0 < P) (hrr : 0 < rr) (hph : 0 < ph)
    (eIsym : Isym = 1 + 4 * rr * cos ph * cos (2 * π * x / P) + 4 * rr ^ 2 * (cos (2 * π * x / P)) ^ 2) :
    Isym - 1 = 4 * rr * cos (2 * π * x / P) * (cos ph + rr * cos (2 * π * x / P)) := by
  subst eIsym
  ring

end DefocusPhaseAndIntensityOfA
